# Concavity of the lowest excitation energy in the exchange fraction for stable, affine response matrices

Let the real n × n response matrices A(c) and B(c), n ≥ 1, be affine in the exchange fraction c, with A(c) + B(c) and A(c) − B(c) symmetric positive definite for c in [0,1]. Then the smallest positive eigenvalue of [[A(c), B(c)], [−B(c), −A(c)]] is a concave function of c. At fixed orbitals, linear interpolation between two stable functionals therefore never overestimates the lowest excitation energy obtained from their mixed response matrices.

Affine dependence describes a hybrid functional evaluated with fixed orbitals; reoptimising the orbitals at each c generally destroys it. Where the energy is stationary in the orbitals, positive definiteness means that the reference state is stable to second order against real (A + B) and imaginary (A − B) orbital rotations. Orbitals held fixed while c varies are generally not stationary at every c; there the eigenvalues are those of a fixed-orbital model, and "stable" below refers only to the positive definiteness.

## A variational bound and its consequence for mixtures

For excitation and de-excitation amplitudes X and Y, the eigenvalue problem with frequency w is

AX + BY = wX, −BX − AY = wY.

Put u = X + Y and v = X − Y. Subtracting and adding the two equations gives

(A + B)u = wv, (A − B)v = wu.

Define the response energy

E(u,v) = u·(A + B)u + v·(A − B)v,

which is positive unless u = v = 0. On a mode with w > 0,

E(u,v) = w u·v + w v·u = 2w u·v,

so u·v > 0. Since u·v = X·X − Y·Y, the usual normalisation u·v = 1 gives E = 2w.

Now maximise u·v / E(u,v) on the unit sphere of pairs, which is compact. Let k be the maximum, reached at (u,v). Taking both vectors equal to (1,…,1) shows that k > 0. The quotient does not change under scaling, so for all x and y

x·y ≤ k E(x,y),

with equality at (u,v). The difference k E(x,y) − x·y is minimal there, and its derivatives vanish:

2k(A + B)u = v, 2k(A − B)v = u.

Here u ≠ 0, since otherwise v would vanish too. Hence w = 1/(2k) is an excitation energy, and

2w x·y ≤ E(x,y) for all x, y.

If w′ is any excitation energy with mode (x,y), then 2w x·y ≤ 2w′ x·y with x·y > 0, so w ≤ w′. Thus w is the lowest.

Take two stable functionals with matrices A₀, B₀ and A₁, B₁, energies E₀, E₁ and lowest excitations w₀, w₁. Mix them with weights a, b ≥ 0, a + b = 1. The mixture is stable, because convex combinations of positive definite matrices are positive definite. Its response energy is aE₀ + bE₁. On its own lowest mode (u,v), with frequency w,

2w u·v = aE₀(u,v) + bE₁(u,v) ≥ 2(aw₀ + bw₁) u·v.

Dividing by 2u·v > 0 gives w ≥ aw₀ + bw₁.

The same bound with x = y gives w x·x ≤ x·Ax. So the Tamm–Dancoff value, the lowest eigenvalue of A, never lies below w for a stable reference; this corollary is not formalised below.

## Response matrix, excitations and stability in Lean

The finite type `n` labels the occupied–virtual transitions.

```lean
import Mathlib

open Matrix

namespace HybridExcitationConcavity

noncomputable section

variable {n : Type*} [Fintype n]
```

The response matrix is a true block matrix, indexed by `n ⊕ n`.

```lean
/-- The linear-response matrix `[[A, B], [-B, -A]]`. -/
def response (A B : Matrix n n ℝ) : Matrix (n ⊕ n) (n ⊕ n) ℝ :=
  fromBlocks A B (-B) (-A)
```

An excitation is a positive eigenvalue with a nonzero real eigenvector.

```lean
/-- The excitation energies: the positive eigenvalues of the response matrix. -/
def excitations (A B : Matrix n n ℝ) : Set ℝ :=
  {w | 0 < w ∧ ∃ z : n ⊕ n → ℝ, z ≠ 0 ∧ response A B *ᵥ z = w • z}
```

The lowest one is defined as an infimum, shown below to be attained under stability.

```lean
/-- The lowest excitation energy, as the infimum of the positive eigenvalues. -/
def lowestExcitation (A B : Matrix n n ℝ) : ℝ := sInf (excitations A B)
```

`PosDef` includes symmetry, so `Stable` makes A and B symmetric as well.

```lean
/-- Stability of the reference state: `A + B` and `A - B` are (symmetric) positive definite. -/
def Stable (A B : Matrix n n ℝ) : Prop := (A + B).PosDef ∧ (A - B).PosDef

/-- The response energy `u·(A+B)u + v·(A-B)v` of a pair of amplitudes `u`, `v`. -/
def energy (A B : Matrix n n ℝ) (u v : n → ℝ) : ℝ :=
  u ⬝ᵥ (A + B) *ᵥ u + v ⬝ᵥ (A - B) *ᵥ v
```

## From the eigenvalue problem to the variational bound

The change of amplitudes is an equivalence. In the reverse direction the proof uses X = u + v and Y = u − v, twice the amplitudes above, which is harmless for an eigenvector.

```lean
/-- In the sum and difference amplitudes `u`, `v` the eigenvalue problem of the response matrix
reads `(A+B)u = w v`, `(A-B)v = w u`. -/
theorem mem_excitations_iff {A B : Matrix n n ℝ} {w : ℝ} :
    w ∈ excitations A B ↔
      0 < w ∧ ∃ u v : n → ℝ, u ≠ 0 ∧ (A + B) *ᵥ u = w • v ∧ (A - B) *ᵥ v = w • u := by
  constructor
  · rintro ⟨hw, z, hz, h⟩
    rw [response, fromBlocks_mulVec] at h
    have h1 : A *ᵥ (z ∘ Sum.inl) + B *ᵥ (z ∘ Sum.inr) = w • (z ∘ Sum.inl) :=
      funext fun i => congrFun h (Sum.inl i)
    have h2 : (-B) *ᵥ (z ∘ Sum.inl) + (-A) *ᵥ (z ∘ Sum.inr) = w • (z ∘ Sum.inr) :=
      funext fun i => congrFun h (Sum.inr i)
    rw [neg_mulVec, neg_mulVec] at h2
    have e1 : (A + B) *ᵥ (z ∘ Sum.inl + z ∘ Sum.inr) = w • (z ∘ Sum.inl - z ∘ Sum.inr) := by
      rw [add_mulVec, mulVec_add, mulVec_add]
      linear_combination (norm := module) h1 - h2
    have e2 : (A - B) *ᵥ (z ∘ Sum.inl - z ∘ Sum.inr) = w • (z ∘ Sum.inl + z ∘ Sum.inr) := by
      rw [sub_mulVec, mulVec_sub, mulVec_sub]
      linear_combination (norm := module) h1 + h2
    refine ⟨hw, _, _, fun h0 => hz ?_, e1, e2⟩
    rw [h0, mulVec_zero] at e1
    have h3 := (smul_eq_zero.1 e1.symm).resolve_left hw.ne'
    have p (i : n) : z (Sum.inl i) + z (Sum.inr i) = 0 := congrFun h0 i
    have q (i : n) : z (Sum.inl i) - z (Sum.inr i) = 0 := congrFun h3 i
    funext i
    rcases i with i | i
    · change z (Sum.inl i) = 0
      linarith [p i, q i]
    · change z (Sum.inr i) = 0
      linarith [p i, q i]
  · rintro ⟨hw, u, v, hu, h1, h2⟩
    rw [add_mulVec] at h1
    rw [sub_mulVec] at h2
    have e1 : A *ᵥ (u + v) + B *ᵥ (u - v) = w • (u + v) := by
      rw [mulVec_add, mulVec_sub]
      linear_combination (norm := module) h1 + h2
    have e2 : (-B) *ᵥ (u + v) + (-A) *ᵥ (u - v) = w • (u - v) := by
      rw [neg_mulVec, neg_mulVec, mulVec_add, mulVec_sub]
      linear_combination (norm := module) h2 - h1
    refine ⟨hw, Sum.elim (u + v) (u - v), fun h0 => hu ?_, ?_⟩
    · funext i
      have p : u i + v i = 0 := congrFun h0 (Sum.inl i)
      have q : u i - v i = 0 := congrFun h0 (Sum.inr i)
      change u i = 0
      linarith
    · rw [response, fromBlocks_mulVec, Sum.elim_comp_inl, Sum.elim_comp_inr]
      funext i
      rcases i with i | i
      · exact congrFun e1 i
      · exact congrFun e2 i
```

Stationarity is obtained without derivatives. With the amplitude v held fixed, the bound reads x·v ≤ k(x·Px + c) for all x, with equality at x = u. Here P = A + B, and c = v·(A − B)v is a constant, not the exchange fraction. The second condition follows in the same way with u held fixed and P = A − B. With the residual g = 2kPu − v, inserting u + tg into the inequality leaves

0 ≤ k(g·Pg)t² + (g·g)t for all t.

The discriminant condition then forces g·g = 0.

```lean
/-- Stationarity: if `x·v ≤ k (x·Px + c)` for all `x`, with `P` symmetric and equality at `u`,
then `2k Pu = v`. -/
theorem stationary {P : Matrix n n ℝ} (hP : P.IsHermitian) {k c : ℝ} {u v : n → ℝ}
    (h : ∀ x, x ⬝ᵥ v ≤ k * (x ⬝ᵥ P *ᵥ x + c)) (h0 : u ⬝ᵥ v = k * (u ⬝ᵥ P *ᵥ u + c)) :
    (2 * k) • (P *ᵥ u) = v := by
  obtain ⟨g, hg⟩ : ∃ g, g = (2 * k) • (P *ᵥ u) - v := ⟨_, rfl⟩
  have hT : Pᵀ = P := by
    rw [← conjTranspose_eq_transpose_of_trivial]
    exact hP
  have hs : u ⬝ᵥ P *ᵥ g = g ⬝ᵥ P *ᵥ u := by
    rw [dotProduct_mulVec, ← mulVec_transpose, hT, dotProduct_comm]
  have hgg : g ⬝ᵥ g = 2 * k * (g ⬝ᵥ P *ᵥ u) - g ⬝ᵥ v := by
    calc g ⬝ᵥ g = g ⬝ᵥ ((2 * k) • (P *ᵥ u) - v) := by rw [← hg]
      _ = _ := by rw [dotProduct_sub, dotProduct_smul, smul_eq_mul]
  -- vary `u` along the residual `g`
  have hq : ∀ t : ℝ, 0 ≤ (k * (g ⬝ᵥ P *ᵥ g)) * (t * t) + (g ⬝ᵥ g) * t + 0 := by
    intro t
    have ht := h (u + t • g)
    simp only [mulVec_add, mulVec_smul, add_dotProduct, dotProduct_add, smul_dotProduct,
      dotProduct_smul, smul_eq_mul, hs] at ht
    rw [hgg]
    linarith
  have hd := discrim_le_zero hq
  unfold discrim at hd
  have hz : g ⬝ᵥ g = 0 :=
    (pow_eq_zero_iff two_ne_zero).1 (le_antisymm (by linarith) (sq_nonneg _))
  rw [dotProduct_self_eq_zero.1 hz] at hg
  exact sub_eq_zero.1 hg.symm
```

The next two lemmas give the positivity of E and the relation E = 2w u·v on a mode.

```lean
/-- For a stable reference the response energy of nonzero amplitudes is positive. -/
theorem energy_pos {A B : Matrix n n ℝ} (h : Stable A B) {u v : n → ℝ} (huv : (u, v) ≠ 0) :
    0 < energy A B u v := by
  have p1 : 0 ≤ u ⬝ᵥ (A + B) *ᵥ u := by
    simpa using h.1.posSemidef.dotProduct_mulVec_nonneg u
  have p2 : 0 ≤ v ⬝ᵥ (A - B) *ᵥ v := by
    simpa using h.2.posSemidef.dotProduct_mulVec_nonneg v
  unfold energy
  by_cases hu : u = 0
  · have hv : v ≠ 0 := fun hv => huv (by rw [hu, hv]; rfl)
    have : 0 < v ⬝ᵥ (A - B) *ᵥ v := by simpa using h.2.dotProduct_mulVec_pos hv
    linarith
  · have : 0 < u ⬝ᵥ (A + B) *ᵥ u := by simpa using h.1.dotProduct_mulVec_pos hu
    linarith

/-- For a stable reference every excitation `w` has amplitudes with `u·v > 0` and response
energy `2w u·v`. -/
theorem exists_mode {A B : Matrix n n ℝ} (h : Stable A B) {w : ℝ} (hw : w ∈ excitations A B) :
    ∃ u v : n → ℝ, 0 < u ⬝ᵥ v ∧ energy A B u v = 2 * w * (u ⬝ᵥ v) := by
  obtain ⟨hw0, u, v, hu, h1, h2⟩ := mem_excitations_iff.1 hw
  have he : energy A B u v = 2 * w * (u ⬝ᵥ v) := by
    rw [energy, h1, h2, dotProduct_smul, dotProduct_smul, dotProduct_comm v u, smul_eq_mul]
    ring
  have hp := energy_pos h (u := u) (v := v) fun h0 => hu (congrArg Prod.fst h0)
  rw [he] at hp
  exact ⟨u, v, pos_of_mul_pos_right hp (by positivity), he⟩
```

The central theorem carries out the maximisation. `hb` extends the bound from the sphere to all amplitudes, `s1` and `s2` are the two stationarity conditions, and `hleast` compares with every other excitation.

```lean
/-- For a stable reference with at least one transition, the lowest excitation energy `w` is
attained as the smallest positive eigenvalue, and `2w u·v` is at most the response energy for all
amplitudes `u`, `v`. -/
theorem lowestExcitation_spec [Nonempty n] {A B : Matrix n n ℝ} (h : Stable A B) :
    IsLeast (excitations A B) (lowestExcitation A B) ∧
      ∀ u v, 2 * lowestExcitation A B * (u ⬝ᵥ v) ≤ energy A B u v := by
  -- maximise `u·v / energy` on the unit sphere
  have hne : (Metric.sphere (0 : (n → ℝ) × (n → ℝ)) 1).Nonempty :=
    ⟨(1, 1), by rw [mem_sphere_zero_iff_norm, Prod.norm_def]; simp⟩
  have hS : ∀ z ∈ Metric.sphere (0 : (n → ℝ) × (n → ℝ)) 1, z ≠ 0 := by
    rintro z hz rfl
    simp at hz
  have hc : ContinuousOn (fun z : (n → ℝ) × (n → ℝ) => (z.1 ⬝ᵥ z.2) / energy A B z.1 z.2)
      (Metric.sphere 0 1) := by
    refine ContinuousOn.div ?_ ?_ fun z hz => (energy_pos h (hS z hz)).ne'
    · simp only [dotProduct]
      fun_prop
    · simp only [energy, dotProduct, mulVec]
      fun_prop
  obtain ⟨⟨u, v⟩, hz, hmax⟩ := (isCompact_sphere _ _).exists_isMaxOn hne hc
  have hE := energy_pos h (hS _ hz)
  obtain ⟨k, hk⟩ : ∃ k, k = (u ⬝ᵥ v) / energy A B u v := ⟨_, rfl⟩
  have h0 : u ⬝ᵥ v = k * energy A B u v := by rw [hk, div_mul_cancel₀ _ hE.ne']
  -- by homogeneity the bound holds for all amplitudes
  have hb : ∀ x y, x ⬝ᵥ y ≤ k * energy A B x y := by
    intro x y
    by_cases hxy : (x, y) = (0 : (n → ℝ) × (n → ℝ))
    · obtain ⟨rfl, rfl⟩ := Prod.mk.inj hxy
      simp [energy]
    · have hr : 0 < ‖(x, y)‖⁻¹ := inv_pos.2 (norm_pos_iff.2 hxy)
      have hm : ‖(x, y)‖⁻¹ • (x, y) ∈ Metric.sphere (0 : (n → ℝ) × (n → ℝ)) 1 := by
        rw [mem_sphere_zero_iff_norm, norm_smul, norm_inv, norm_norm,
          inv_mul_cancel₀ (norm_pos_iff.2 hxy).ne']
      have hle := hmax hm
      have hp := energy_pos h (hS _ hm)
      generalize ‖(x, y)‖⁻¹ = r at hr hle hp
      change 0 < energy A B (r • x) (r • y) at hp
      change ((r • x) ⬝ᵥ (r • y)) / energy A B (r • x) (r • y) ≤
        (u ⬝ᵥ v) / energy A B u v at hle
      rw [← hk, div_le_iff₀ hp] at hle
      simp only [energy, mulVec_smul, smul_dotProduct, dotProduct_smul, smul_eq_mul] at hle
      refine le_of_mul_le_mul_left ?_ (mul_pos hr hr)
      unfold energy
      linarith
  have hk0 : 0 < k := by
    have h1 : 0 < (1 : n → ℝ) ⬝ᵥ 1 := by simp [dotProduct, Fintype.card_pos]
    have h2 := energy_pos h (u := 1) (v := 1) fun h0 => one_ne_zero (congrArg Prod.fst h0)
    exact pos_of_mul_pos_left (h1.trans_le (hb 1 1)) h2.le
  -- the maximiser is an eigenmode of frequency `1 / (2k)`
  have s1 : (2 * k) • ((A + B) *ᵥ u) = v := stationary h.1.isHermitian (fun x => hb x v) h0
  have s2 : (2 * k) • ((A - B) *ᵥ v) = u := by
    refine stationary (c := u ⬝ᵥ (A + B) *ᵥ u) h.2.isHermitian (fun y => ?_) ?_
    · rw [dotProduct_comm, add_comm]
      exact hb u y
    · rw [dotProduct_comm, add_comm]
      exact h0
  have h2k : 2 * k ≠ 0 := by positivity
  have hmem : (2 * k)⁻¹ ∈ excitations A B := by
    refine mem_excitations_iff.2 ⟨by positivity, u, v, fun hu => hS _ hz ?_, ?_, ?_⟩
    · have hv : v = 0 := by rw [← s1, hu, mulVec_zero, smul_zero]
      rw [hu, hv]
      rfl
    · exact (eq_inv_smul_iff₀ h2k).2 s1
    · exact (eq_inv_smul_iff₀ h2k).2 s2
  have hbound : ∀ x y, 2 * (2 * k)⁻¹ * (x ⬝ᵥ y) ≤ energy A B x y := by
    intro x y
    have e : 2 * (2 * k)⁻¹ * (x ⬝ᵥ y) = (x ⬝ᵥ y) / k := by field_simp
    rw [e, div_le_iff₀ hk0, mul_comm]
    exact hb x y
  have hleast : IsLeast (excitations A B) (2 * k)⁻¹ := by
    refine ⟨hmem, fun w hw => ?_⟩
    obtain ⟨x, y, hxy, he⟩ := exists_mode h hw
    have := hbound x y
    rw [he] at this
    linarith [le_of_mul_le_mul_right this hxy]
  have heq : lowestExcitation A B = (2 * k)⁻¹ := hleast.csInf_eq
  rw [heq]
  exact ⟨hleast, hbound⟩
```

## Interpolation and concavity

```lean
omit [Fintype n] in
/-- A convex mixture of two positive definite matrices is positive definite. -/
theorem posDef_mix {P Q : Matrix n n ℝ} (hP : P.PosDef) (hQ : Q.PosDef) {a b : ℝ}
    (ha : 0 ≤ a) (hb : 0 ≤ b) (hab : a + b = 1) : (a • P + b • Q).PosDef := by
  rcases ha.eq_or_lt with rfl | ha
  · have : b = 1 := by linarith
    simpa [this] using hQ
  · exact (hP.smul ha).add_posSemidef (hQ.posSemidef.smul hb)
```

For two functionals, stability of the endpoints is enough. `hlin` is the linearity of the energy, while `e0` and `e1` are the endpoint bounds on the mixed mode.

```lean
/-- If two stable pairs of response matrices are mixed with weights `a, b ≥ 0`, `a + b = 1`, linear
interpolation never overestimates the lowest excitation energy of the mixed pair. -/
theorem interpolation_le [Nonempty n] {A₀ B₀ A₁ B₁ : Matrix n n ℝ} (h₀ : Stable A₀ B₀)
    (h₁ : Stable A₁ B₁) {a b : ℝ} (ha : 0 ≤ a) (hb : 0 ≤ b) (hab : a + b = 1) :
    a * lowestExcitation A₀ B₀ + b * lowestExcitation A₁ B₁ ≤
      lowestExcitation (a • A₀ + b • A₁) (a • B₀ + b • B₁) := by
  have hs : Stable (a • A₀ + b • A₁) (a • B₀ + b • B₁) := by
    constructor
    · convert posDef_mix h₀.1 h₁.1 ha hb hab using 1
      module
    · convert posDef_mix h₀.2 h₁.2 ha hb hab using 1
      module
  -- evaluate both energies on the lowest mode of the mixed functional
  obtain ⟨u, v, huv, he⟩ := exists_mode hs (lowestExcitation_spec hs).1.1
  have hlin : energy (a • A₀ + b • A₁) (a • B₀ + b • B₁) u v =
      a * energy A₀ B₀ u v + b * energy A₁ B₁ u v := by
    simp only [energy, add_mulVec, sub_mulVec, smul_mulVec, dotProduct_add, dotProduct_sub,
      dotProduct_smul, smul_eq_mul]
    ring
  have e0 := mul_le_mul_of_nonneg_left ((lowestExcitation_spec h₀).2 u v) ha
  have e1 := mul_le_mul_of_nonneg_left ((lowestExcitation_spec h₁).2 u v) hb
  refine le_of_mul_le_mul_right ?_ huv
  linarith
```

The concavity theorem allows several mixing parameters at once. They lie in a real vector space, which the code calls `E`; it is unrelated to the response energy. The opening statement is the case `E = ℝ` with `S` the interval [0,1].

```lean
/-- If `A` and `B` are affine in the mixing parameters and the reference is stable on a convex
parameter set, the lowest excitation energy is a concave function on that set. -/
theorem lowestExcitation_concaveOn [Nonempty n] {E : Type*} [AddCommGroup E] [Module ℝ E]
    (A B : E →ᵃ[ℝ] Matrix n n ℝ) {S : Set E} (hS : Convex ℝ S)
    (h : ∀ c ∈ S, Stable (A c) (B c)) :
    ConcaveOn ℝ S fun c => lowestExcitation (A c) (B c) := by
  refine ⟨hS, fun x hx y hy a b ha hb hab => ?_⟩
  simp only [smul_eq_mul]
  rw [Convex.combo_affine_apply hab, Convex.combo_affine_apply hab]
  exact interpolation_le (h x hx) (h y hy) ha hb hab
```

## A single transition shows a strict inequality

For one transition, a and b now denote the entries of A and B. Multiplying (a + b)u = wv by a − b and using (a − b)v = wu gives w² = a² − b².

```lean
/-- A single transition with `|b| < a` has the lowest excitation energy `√(a² - b²)`. -/
theorem lowestExcitation_single {a b : ℝ} (hab : |b| < a) :
    lowestExcitation !![a] !![b] = √(a ^ 2 - b ^ 2) := by
  obtain ⟨hl, hr⟩ := abs_lt.1 hab
  have hpd : ∀ p : ℝ, 0 < p → (!![p] : Matrix (Fin 1) (Fin 1) ℝ).PosDef := by
    intro p hp
    have e : (!![p] : Matrix (Fin 1) (Fin 1) ℝ) = p • 1 := by
      ext i j
      fin_cases i
      fin_cases j
      simp
    rw [e]
    exact PosDef.one.smul hp
  have hs : Stable !![a] !![b] := by
    constructor
    · convert hpd (a + b) (by linarith) using 1
      ext i j
      fin_cases i
      fin_cases j
      simp
    · convert hpd (a - b) (by linarith) using 1
      ext i j
      fin_cases i
      fin_cases j
      simp
  obtain ⟨hw, u, v, hu, h1, h2⟩ := mem_excitations_iff.1 (lowestExcitation_spec hs).1.1
  generalize lowestExcitation !![a] !![b] = w at hw h1 h2
  have e1 : (a + b) * u 0 = w * v 0 := by
    simpa [mulVec, dotProduct] using congrFun h1 0
  have e2 : (a - b) * v 0 = w * u 0 := by
    simpa [mulVec, dotProduct] using congrFun h2 0
  have hu0 : u 0 ≠ 0 := fun h0 => hu (funext fun i => by rw [Subsingleton.elim i 0, h0]; rfl)
  have hsq : a ^ 2 - b ^ 2 = w ^ 2 := by
    refine mul_right_cancel₀ hu0 ?_
    linear_combination (a - b) * e1 + w * e2
  rw [hsq, Real.sqrt_sq hw.le]
```

The following numbers are a model, not values for a particular molecule. With a = 5/2, the couplings b = 3/2 and b = −3/2 both give w = 2. Their equal mixture has b = 0 and w = 5/2, whereas interpolation predicts 2.

```lean
/-- The interpolation can be strictly too low: two pairs of `1 × 1` response matrices that both give
the lowest excitation energy `2` have an equal mixture that gives `5/2`. -/
theorem interpolation_strict :
    lowestExcitation !![(5 / 2 : ℝ)] !![(3 / 2 : ℝ)] = 2 ∧
      lowestExcitation !![(5 / 2 : ℝ)] !![(-3 / 2 : ℝ)] = 2 ∧
      lowestExcitation ((1 / 2 : ℝ) • !![(5 / 2 : ℝ)] + (1 / 2 : ℝ) • !![(5 / 2 : ℝ)])
        ((1 / 2 : ℝ) • !![(3 / 2 : ℝ)] + (1 / 2 : ℝ) • !![(-3 / 2 : ℝ)]) = 5 / 2 := by
  have eA : (1 / 2 : ℝ) • !![(5 / 2 : ℝ)] + (1 / 2 : ℝ) • !![(5 / 2 : ℝ)] = !![(5 / 2 : ℝ)] := by
    ext i j
    fin_cases i
    fin_cases j
    norm_num
  have eB : (1 / 2 : ℝ) • !![(3 / 2 : ℝ)] + (1 / 2 : ℝ) • !![(-3 / 2 : ℝ)] = !![(0 : ℝ)] := by
    ext i j
    fin_cases i
    fin_cases j
    norm_num
  rw [eA, eB, lowestExcitation_single (by rw [abs_lt]; norm_num),
    lowestExcitation_single (by rw [abs_lt]; norm_num),
    lowestExcitation_single (by rw [abs_lt]; norm_num)]
  refine ⟨?_, ?_, ?_⟩
  · rw [show (5 / 2 : ℝ) ^ 2 - (3 / 2) ^ 2 = 2 ^ 2 by norm_num, Real.sqrt_sq (by norm_num)]
  · rw [show (5 / 2 : ℝ) ^ 2 - (-3 / 2) ^ 2 = 2 ^ 2 by norm_num, Real.sqrt_sq (by norm_num)]
  · rw [show (5 / 2 : ℝ) ^ 2 - 0 ^ 2 = (5 / 2) ^ 2 by norm_num, Real.sqrt_sq (by norm_num)]

end

end HybridExcitationConcavity
```

```lean
#print axioms HybridExcitationConcavity.lowestExcitation_concaveOn
#print axioms HybridExcitationConcavity.interpolation_strict
```

```
'HybridExcitationConcavity.lowestExcitation_concaveOn' depends on axioms: [propext, Classical.choice, Quot.sound]
'HybridExcitationConcavity.interpolation_strict' depends on axioms: [propext, Classical.choice, Quot.sound]
```
